import Mathlib

/-!
# Bending of a cation–anion–cation bridge by polarisation of the anion

Rigid bonds of length d join two point cations of charge q to an anion of polarisability al (Gaussian units). The bridge angle is th, sn = sin(th/2), cs = cos(th/2), and Rr is the cation–cation distance. Along the bisector, directed towards the cations, their field at the anion is −2·q·cs/d² and the anion's dipole is py. Ufull sums cation repulsion, dipole–field energy and stored polarisation energy; Eth is this energy when the dipole equals al times the field. In units of q²/(2d), Eth is e(sn) = 1/sn − x³(1−sn²)/2, where x³ = 8·al/d³. For x > 1 the bent equilibrium has sn = 1/x. For mirror-symmetric release from rest, mc and ma are the cation and anion masses, fv is the angle-opening force on a cation perpendicular to its bond, and gsol is the net outward force along the bond, including tension.
-/

open Real

namespace BendingOfACationAnionCation

/-- The energy with a free dipole py equals Eth = q²/(2·d·sn) − 2·al·q²·cs²/d⁴ plus the square of the deviation of py from the induced value −2·al·q·cs/d², divided by 2·al. -/
theorem energy_completed_square_in_dipole (q d al th py cs sn Eth Rr Ufull : ℝ) (hq : 0 < q) (hd : 0 < d) (hal : 0 < al)
    (hth : 0 < th) (hne : 2 * d * sn ≠ 0) (hne1 : Rr ≠ 0) (ecs : cs = cos (th / 2))
    (esn : sn = sin (th / 2))
    (eEth : Eth = q ^ 2 / (2 * d * sn) - 2 * al * q ^ 2 * cs ^ 2 / d ^ 4)
    (eRr : Rr = 2 * d * sn)
    (eUfull : Ufull = q ^ 2 / Rr - py * ((-2) * q * cs / d ^ 2) + py ^ 2 / (2 * al)) :
    Ufull = Eth + (py + 2 * al * q * cs / d ^ 2) ^ 2 / (2 * al) := by
  subst eUfull eRr eEth esn ecs
  field_simp
  ring

/-- At sn = 1/x, which is the bent shape when x > 1, the reduced energy e equals 3x/2 − x³/2. -/
theorem reduced_energy_at_bent_shape (x : ℝ) (hx : 0 < x) :
    1 / (1 / x) - x ^ 3 * (1 - (1 / x) ^ 2) / 2 = 3 * x / 2 - x ^ 3 / 2 := by
  field_simp
  ring

/-- The difference e(1) − e(1/x) equals (x − 1)²(x + 2)/2. For x > 1 this is the energy needed to straighten the bent bridge, in units of q²/(2d). -/
theorem linear_minus_bent_energy_factorises (x : ℝ) (hx : 0 < x) :
    1 / 1 - x ^ 3 * (1 - 1 ^ 2) / 2 - (1 / (1 / x) - x ^ 3 * (1 - (1 / x) ^ 2) / 2) = (x - 1) ^ 2 * (x + 2) / 2 := by
  field_simp
  ring

/-- With the net radial force gsol = 2·mc·sn·cs·fv/(ma + 2·mc·cs²), the cation's acceleration along its bond, gsol/mc, equals the anion's acceleration in that direction, 2·cs·(sn·fv − cs·gsol)/ma. -/
theorem radial_force_matches_accelerations_along_bond (th mc ma fv cs sn gsol : ℝ) (hth : 0 < th) (hmc : 0 < mc) (hma : 0 < ma) (hfv : 0 < fv)
    (hne : ma + 2 * mc * cs ^ 2 ≠ 0) (ecs : cs = cos (th / 2)) (esn : sn = sin (th / 2))
    (egsol : gsol = 2 * mc * sn * cs * fv / (ma + 2 * mc * cs ^ 2)) :
    gsol / mc = 2 * cs * (sn * fv - cs * gsol) / ma := by
  subst egsol esn ecs
  field_simp
  ring

end BendingOfACationAnionCation
